import Mathlib

/-!
# Two-photon recoil and the electron-line correction in the muonium hyperfine splitting

Muonium's ground-state hyperfine splitting receives a recoil correction from two-photon exchange (QED, Euclidean momenta, ħ = c = 1, e² = 4πα). Here mm and MM are the electron and muon masses m and M, aa is α, psi2 is |ψ(0)|², and kk is the exchanged momentum's magnitude k. The Fermi energy is E_F = (8πα/3)|ψ(0)|²/(mM), and m_r = mM/(m + M).

For the electron-line correction, a massless electron with zero external momentum emits and reabsorbs a photon of momentum r, and k has unit length. Then rb is r's component along k, ra the root-mean-square value of each of its three perpendicular components, rr is r², qq is q² = (k + r)², and ssq is sin²θ, with θ the angle between r and k. Xtext is the coefficient of the lowest-order structure γ₁γ₄γ₂ in the four graphs' summed integrand, averaged over perpendicular directions, without the factor e²/r².
-/

open Real

namespace TwoPhotonRecoilAndTheElectron

/-- The product of (e⁴/2)|ψ(0)|², the factor 8/3 from the spatial average, the triplet–singlet difference 4 of σ·σ′ and the measure factor 4π/(2π)⁴ equals (8α/π²) mM E_F. -/
theorem recoil_prefactor_in_terms_of_fermi_energy (mm MM aa psi2 : ℝ) (hmm : 0 < mm) (hMM : 0 < MM) (haa : 0 < aa) (hpsi2 : 0 < psi2) :
    (4 * π * aa) ^ 2 / 2 * psi2 * (8 / 3) * 4 * 4 * π / (2 * π) ^ 4 = 8 * aa / π ^ 2 * mm * MM * (8 * π * aa / 3 * psi2 / (mm * MM)) := by
  field_simp
  ring

/-- In units of E_F, the leading small-k term of the recoil integrand, (2α/π)[mM/(M + m)]·4/k², equals 2·[4πk²/(2π)³](4πα/k²)(2m_r/k²), the radial integrand of the Coulomb potential iterated with the Fermi contact interaction. -/
theorem infrared_recoil_term_eq_iterated_coulomb_integrand (kk mm MM aa : ℝ) (hkk : 0 < kk) (hmm : 0 < mm) (hMM : 0 < MM) (haa : 0 < aa) :
    2 * aa / π * mm * MM / (MM + mm) * 4 / kk ^ 2 = 2 * 4 * π * kk ^ 2 / (2 * π) ^ 3 * (4 * π * aa / kk ^ 2) * (2 * mm * MM / (mm + MM) / kk ^ 2) := by
  field_simp
  ring

/-- Let Xtext be the sum of the given coefficients of the self-energy graph, the two vertex graphs and the spanning-photon graph. Then, for positive ra and rb, r²·Xtext − 1 = 1 + [2r cos θ (1 − r²) − (4/3) sin²θ (1 + 2r²)]/q². -/
theorem electron_line_subtracted_sum_of_graph_coefficients (ra rb rr qq ssq Xtext : ℝ) (hra : 0 < ra) (hrb : 0 < rb)
    (err : rr = 3 * ra ^ 2 + rb ^ 2) (eqq : qq = 1 + 2 * rb + rr)
    (essq : ssq = 3 * ra ^ 2 / rr)
    (eXtext : Xtext = (-2) * (1 + rb) / qq + 4 * (rb + rr - 2 * rr * ssq / 3) / (rr * qq) + 2 * (1 + rb - 2 * ssq / 3) / (rr * qq)) :
    rr * Xtext - 1 = 1 + (2 * rb * (1 - rr) - 4 / 3 * ssq * (1 + 2 * rr)) / qq := by
  subst eXtext essq eqq err
  field_simp
  ring

end TwoPhotonRecoilAndTheElectron
